import Mathlib

/-!
# Energy of straight and cross-tie walls in a soft magnetic film

In a soft magnetic film without anisotropy or applied field, a straight domain wall can be replaced by a periodic cross-tie pattern. Walls are taken as thin, and the pattern's energy as the sum of its wall energies. The magnetisation lies in the film plane, at the angle th to the wall normal in both domains, on opposite sides of it. Energies are per unit area of the main wall, in units of 4√(A·K_d), with exchange stiffness A and stray-field constant K_d = μ₀M_s²/2, where M_s is the saturation magnetisation. The straight wall has the energy sin th − th·cos th, the cross-tie wall √2 − sin th − (π/2 − th)·cos th for π/4 < th ≤ π/2. Within the pattern, s is the angle of the local magnetisation from the main wall's normal, and d is the half-angle of a cross-tie, half the turn of the magnetisation across it.
-/

open Real

namespace EnergyOfStraightAndCrossTie

/-- The vector field whose flux measures the cross-tie energy has the component cos s + s·sin s along the main wall. Its derivative with respect to the magnetisation angle s is s·cos s. -/
theorem deriv_flux_component_along_main_wall (s : ℝ) (hs : 0 < s) :
    deriv (fun s ↦ cos s + s * sin s) s = s * cos s := by
  have hder : HasDerivAt (fun s ↦ cos s + s * sin s) _ s :=
    (hasDerivAt_id' _).cos.fun_add ((hasDerivAt_id' _).fun_mul (hasDerivAt_id' _).sin)
  rw [hder.deriv]
  ring

/-- The component of the same vector field along the main wall's normal is sin s − s·cos s. Its derivative with respect to the magnetisation angle s is s·sin s. -/
theorem deriv_flux_component_normal_to_main_wall (s : ℝ) (hs : 0 < s) :
    deriv (fun s ↦ sin s - s * cos s) s = s * sin s := by
  have hder : HasDerivAt (fun s ↦ sin s - s * cos s) _ s :=
    (hasDerivAt_id' _).sin.fun_sub ((hasDerivAt_id' _).fun_mul (hasDerivAt_id' _).cos)
  rw [hder.deriv]
  ring

/-- The derivative of d/sin d with respect to the half-angle d is (sin d − d·cos d)/sin² d, where sin d is not zero. This is the integrand for the energy of the outer parts of the cross-ties, where d varies, at th = π/2. -/
theorem antiderivative_of_outer_cross_tie_energy (d : ℝ) (hd : 0 < d) (hne : sin d ≠ 0) (hne1 : (sin d) ^ 2 ≠ 0) :
    deriv (fun d ↦ d / sin d) d = (sin d - d * cos d) / (sin d) ^ 2 := by
  have hder : HasDerivAt (fun d ↦ d / sin d) _ d :=
    (hasDerivAt_id' _).fun_div (hasDerivAt_id' _).sin hne
  rw [hder.deriv]
  ring

/-- The straight-wall energy minus the cross-tie wall energy equals 2·sin th + (π/2 − 2·th)·cos th − √2. -/
theorem straight_wall_energy_sub_cross_tie_wall_energy (th : ℝ) (hth : 0 < th) :
    sin th - th * cos th - (√2 - sin th - (π / 2 - th) * cos th) = 2 * sin th + (π / 2 - 2 * th) * cos th - √2 := by
  ring

/-- The derivative of this energy difference with respect to the half-angle th is (2·th − π/2)·sin th. -/
theorem deriv_energy_saved_by_cross_tie_wall (th : ℝ) (hth : 0 < th) :
    deriv (fun th ↦ 2 * sin th + (π / 2 - 2 * th) * cos th - √2) th = (2 * th - π / 2) * sin th := by
  have hder : HasDerivAt (fun th ↦ 2 * sin th + (π / 2 - 2 * th) * cos th - √2) _ th :=
    (((hasDerivAt_id' _).sin.const_mul 2).fun_add ((((hasDerivAt_id' _).const_mul 2).const_sub (π / 2)).fun_mul (hasDerivAt_id' _).cos)).sub_const (√2)
  rw [hder.deriv]
  ring

end EnergyOfStraightAndCrossTie
